import Mathlib

/-!
# Temperature dependence of water content and permeation in a polymer lid

Water dissolves in a flat polymer lid and diffuses through it. T is the absolute temperature and Rg the gas constant. The premises are Henry's law up to saturation, with solubility S = S0·exp(Hs/(Rg·T)); a saturation vapour pressure p_sat = p0·exp(−Hv/(Rg·T)); and Fick's law with a concentration-independent diffusivity D = D0·exp(−ED/(Rg·T)). Hs is the solubility energy, Hv the molar enthalpy of vaporisation and ED the activation energy of diffusion. These energies and the prefactors S0, p0, D0 are positive and independent of temperature.

The saturated water content is S·p_sat and the permeability is D·S. The steady flux from air of relative humidity φ through a lid of thickness L into a dry cavity is φ·D·S·p_sat/L. The activation energy of a quantity X means Rg·T²·d(ln X)/dT.
-/

open Real

namespace TemperatureDependenceOfWaterContentAnd

/-- The derivative with respect to T of the logarithm of the saturated content S·p_sat is (Hv − Hs)/(Rg·T²). -/
theorem deriv_log_saturated_content (T Hs Hv Rg S0 p0 : ℝ) (hT : 0 < T) (hHs : 0 < Hs) (hHv : 0 < Hv) (hRg : 0 < Rg)
    (hS0 : 0 < S0) (hp0 : 0 < p0) :
    deriv (fun T ↦ log (S0 * exp (Hs / (Rg * T)) * p0 * exp ((-Hv) / (Rg * T)))) T = (Hv - Hs) / (Rg * T ^ 2) := by
  have hder : HasDerivAt (fun T ↦ log (S0 * exp (Hs / (Rg * T)) * p0 * exp ((-Hv) / (Rg * T)))) _ T :=
    (((((hasDerivAt_const _ Hs).fun_div ((hasDerivAt_id' _).const_mul Rg) (by positivity)).exp.const_mul S0).mul_const p0).fun_mul ((hasDerivAt_const _ (-Hv)).fun_div ((hasDerivAt_id' _).const_mul Rg) (by positivity)).exp).log (by positivity)
  rw [hder.deriv]
  field_simp
  ring

/-- The permeability D·S has the activation energy ED − Hs. -/
theorem permeability_activation_energy (T Hs ED Rg S0 D0 : ℝ) (hT : 0 < T) (hHs : 0 < Hs) (hED : 0 < ED) (hRg : 0 < Rg)
    (hS0 : 0 < S0) (hD0 : 0 < D0) :
    Rg * T ^ 2 * deriv (fun T ↦ log (D0 * exp ((-ED) / (Rg * T)) * S0 * exp (Hs / (Rg * T)))) T = ED - Hs := by
  have hder : HasDerivAt (fun T ↦ log (D0 * exp ((-ED) / (Rg * T)) * S0 * exp (Hs / (Rg * T)))) _ T :=
    (((((hasDerivAt_const _ (-ED)).fun_div ((hasDerivAt_id' _).const_mul Rg) (by positivity)).exp.const_mul D0).mul_const S0).fun_mul ((hasDerivAt_const _ Hs).fun_div ((hasDerivAt_id' _).const_mul Rg) (by positivity)).exp).log (by positivity)
  rw [hder.deriv]
  field_simp
  ring

/-- The product D·S·p_sat, to which the steady flux into a dry cavity is proportional at fixed relative humidity, has the activation energy ED + Hv − Hs. -/
theorem flux_activation_energy_at_fixed_humidity (T Hs Hv ED Rg S0 p0 D0 : ℝ) (hT : 0 < T) (hHs : 0 < Hs) (hHv : 0 < Hv) (hED : 0 < ED)
    (hRg : 0 < Rg) (hS0 : 0 < S0) (hp0 : 0 < p0) (hD0 : 0 < D0) :
    Rg * T ^ 2 * deriv (fun T ↦ log (D0 * exp ((-ED) / (Rg * T)) * S0 * exp (Hs / (Rg * T)) * p0 * exp ((-Hv) / (Rg * T)))) T = ED + Hv - Hs := by
  have hder : HasDerivAt (fun T ↦ log (D0 * exp ((-ED) / (Rg * T)) * S0 * exp (Hs / (Rg * T)) * p0 * exp ((-Hv) / (Rg * T)))) _ T :=
    (((((((hasDerivAt_const _ (-ED)).fun_div ((hasDerivAt_id' _).const_mul Rg) (by positivity)).exp.const_mul D0).mul_const S0).fun_mul ((hasDerivAt_const _ Hs).fun_div ((hasDerivAt_id' _).const_mul Rg) (by positivity)).exp).mul_const p0).fun_mul ((hasDerivAt_const _ (-Hv)).fun_div ((hasDerivAt_id' _).const_mul Rg) (by positivity)).exp).log (by positivity)
  rw [hder.deriv]
  field_simp
  ring

end TemperatureDependenceOfWaterContentAnd
